import Mathlib

/-!
# Thermal misfit and tension of a copper pad enclosed in a dielectric

A spherical copper pad fills a cavity in a large, elastically isotropic dielectric. Both are free of stress at the anneal temperature Ta. On cooling, copper contracts more than the dielectric, and the pad, still without a void, comes under uniform tension sg.

The constant linear expansion coefficient of copper is aC, and T is the temperature. Stress-free copper has the volume exp(−3·aC·(Ta − T)) relative to its volume at Ta. The misfit x is three times the difference of the linear expansion coefficients (copper minus dielectric) times the temperature drop. Kc is the bulk modulus of copper and Gd the shear modulus of the dielectric. At distance r from the pad's centre, the dielectric has the radial displacement −Bs/r² beyond its thermal contraction, and srr is its radial stress.
-/

open Real

namespace ThermalMisfitAndTensionOfA

/-- The relative change of the stress-free copper volume per unit of temperature is three times the linear expansion coefficient aC. -/
theorem copper_volume_expansion_coefficient_eq_three_mul_linear (aC T Ta : ℝ) (haC : 0 < aC) (hT : 0 < T) (hTa : 0 < Ta) :
    deriv (fun T ↦ exp ((-3) * aC * (Ta - T))) T / exp ((-3) * aC * (Ta - T)) = 3 * aC := by
  have hder : HasDerivAt (fun T ↦ exp ((-3) * aC * (Ta - T))) _ T :=
    (((hasDerivAt_id' _).const_sub Ta).const_mul ((-3) * aC)).exp
  rw [hder.deriv]
  field_simp

/-- If the radial stress is 2·Gd times the derivative of the displacement −Bs/r² with respect to r, it equals 4·Gd·Bs/r³. -/
theorem radial_stress_of_inverse_square_displacement (r Bs Gd srr : ℝ) (hr : 0 < r) (hBs : 0 < Bs) (hGd : 0 < Gd)
    (esrr : srr = 2 * Gd * deriv (fun r ↦ (-Bs) / r ^ 2) r) :
    srr = 4 * Gd * Bs / r ^ 3 := by
  subst esrr
  have hder : HasDerivAt (fun r ↦ (-Bs) / r ^ 2) _ r :=
    (hasDerivAt_const _ (-Bs)).fun_div ((hasDerivAt_id' _).fun_pow 2) (by positivity)
  rw [hder.deriv]
  field_simp
  ring

/-- For the tension sg = x/(1/Kc + 3/(4·Gd)), the relative volume increase sg/Kc of the copper and the relative volume loss 3·sg/(4·Gd) of the cavity add up to the misfit x. -/
theorem copper_dilatation_add_cavity_shrinkage_eq_misfit (x Gd Kc sg : ℝ) (hx : 0 < x) (hGd : 0 < Gd) (hKc : 0 < Kc)
    (esg : sg = x / (1 / Kc + 3 / (4 * Gd))) :
    sg / Kc + 3 * sg / (4 * Gd) = x := by
  subst esg
  field_simp

end ThermalMisfitAndTensionOfA
